import Mathlib

/-!
# Electron edge motion and voltage difference in radio-frequency sheaths

A symmetric radio-frequency discharge between plane electrodes a and b has a sheath at each electrode. In both sheaths the singly charged ions have the same fixed uniform density n, and there are no electrons between the electrode and a sharp electron edge. The field is zero in the bulk plasma. The current density is sinusoidal, and each sheath shrinks to zero width once per period. The sheath widths are then s·(1 − sin(k·t)) at a and s·(1 + sin(k·t)) at b, where s is the mean width, k the angular frequency and t the time. The phase k·t is written q. A sheath voltage is the plasma potential minus the electrode potential. It equals e·n·(width)²/(2ε₀), with e the elementary charge and ε₀ the vacuum permittivity, and is given in units of e·n·s²/ε₀.
-/

open Real

namespace ElectronEdgeMotionAndVoltageDifference

/-- For the sheath width s·(1 − sin(k·t)) at electrode a, the negative of its time derivative is s·k·cos(k·t). -/
theorem sheath_narrowing_rate_eq_cos (s k t : ℝ) (hs : 0 < s) (hk : 0 < k) (ht : 0 < t) :
    -deriv (fun t ↦ s * (1 - sin (k * t))) t = s * k * cos (k * t) := by
  have hder : HasDerivAt (fun t ↦ s * (1 - sin (k * t))) _ t :=
    (((hasDerivAt_id' _).const_mul k).sin.const_sub 1).const_mul s
  rw [hder.deriv]
  ring

/-- The voltage of the sheath at b minus that of the sheath at a, in units of e·n·s²/ε₀, is 2·sin q. -/
theorem sheath_voltage_difference_eq_two_sin (q : ℝ) :
    ((1 + sin q) ^ 2 - (1 - sin q) ^ 2) / 2 = 2 * sin q := by
  ring

end ElectronEdgeMotionAndVoltageDifference
